import Mathlib

/-!
# Image-dipole attraction of a neutral molecule to a perfectly conducting plane

A neutral molecule of point charges lies in vacuum above a perfectly conducting plane at zero potential. Interactions are electrostatic, in SI units; ep is the vacuum permittivity and z the height of the molecule's centre. Each charge has an opposite image at its mirror point.

Two charges are displaced from the centre by (x1, y1, z1) and (x2, y2, z2), the third component being normal to the plane. The vector from the second charge's image to the first charge is (0, 0, 2z) + s, with s = (x1 − x2, y1 − y2, z1 + z2). For large z, its inverse length has the third-order term (2s_z² − s_x² − s_y²)/(16z³).

The molecule's instantaneous dipole moment is d = (dx, dy, dz). Its image, at distance 2z, is d′ = (−dx, −dy, dz).
-/

open Real

namespace ImageDipoleAttractionOfANeutral

/-- The numerator 2s_z² − s_x² − s_y² of the third-order term of the inverse charge–image distance is the sum of a part containing only the first charge's displacement, a part containing only the second's, and the cross term 2(x1·x2 + y1·y2 + 2·z1·z2). -/
theorem third_order_numerator_splits_into_single_charge_and_cross_terms (x1 y1 z1 x2 y2 z2 : ℝ) :
    2 * (z1 + z2) ^ 2 - (x1 - x2) ^ 2 - (y1 - y2) ^ 2 = 2 * z1 ^ 2 - x1 ^ 2 - y1 ^ 2 + (2 * z2 ^ 2 - x2 ^ 2 - y2 ^ 2) + 2 * (x1 * x2 + y1 * y2 + 2 * z1 * z2) := by
  ring

/-- For the dipole d and its image d′, treated as two independent dipoles a distance 2z apart along the normal, the energy expression (d·d′ − 3·dz·d′_z)/(4π·ep·(2z)³) equals −(dx² + dy² + 2·dz²)/(32π·ep·z³). -/
theorem energy_of_dipole_and_image_as_independent_dipoles (z ep dx dy dz : ℝ) (hz : 0 < z) (hep : 0 < ep) :
    ((-dx ^ 2) - dy ^ 2 + dz ^ 2 - 3 * dz ^ 2) / (4 * π * ep * (2 * z) ^ 3) = (-(dx ^ 2 + dy ^ 2 + 2 * dz ^ 2)) / (32 * π * ep * z ^ 3) := by
  ring

end ImageDipoleAttractionOfANeutral
